import Mathlib

/-!
# Drive-level capacitance: coefficients from three amplitudes

In drive-level capacitance profiling, the capacitance C of a Schottky diode is measured at several peak-to-peak amplitudes dV of a sinusoidal voltage, with the most forward voltage of the cycle held fixed. The amplitude dependence is taken to be quadratic, C = k0 + k1·dV + k2·dV². Here k0 is the capacitance in the limit of zero amplitude, k1 is the coefficient of dV, and k2 is the coefficient of dV². The three readings are taken at the amplitudes D, 2D and 3D. D, k0, k1 and k2 are assumed positive, whereas a uniform depleted semiconductor gives a negative k1.
-/

open Real

namespace DriveLevelCapacitanceCoefficientsFromThree

/-- For a capacitance quadratic in the drive amplitude, three times the reading at D, minus three times the reading at 2D, plus the reading at 3D equals the zero-amplitude capacitance k0. -/
theorem zero_amplitude_capacitance_from_three_readings (D k0 k1 k2 : ℝ) (hD : 0 < D) (hk0 : 0 < k0) (hk1 : 0 < k1) (hk2 : 0 < k2) :
    3 * (k0 + k1 * D + k2 * D ^ 2) - 3 * (k0 + 2 * k1 * D + 4 * k2 * D ^ 2) + (k0 + 3 * k1 * D + 9 * k2 * D ^ 2) = k0 := by
  ring

/-- For a capacitance quadratic in the drive amplitude, the readings at D, 2D and 3D, weighted by −5, 8 and −3, summed and divided by 2D, give the linear coefficient k1. -/
theorem linear_capacitance_coefficient_from_three_readings (D k0 k1 k2 : ℝ) (hD : 0 < D) (hk0 : 0 < k0) (hk1 : 0 < k1) (hk2 : 0 < k2) :
    ((-5) * (k0 + k1 * D + k2 * D ^ 2) + 8 * (k0 + 2 * k1 * D + 4 * k2 * D ^ 2) - 3 * (k0 + 3 * k1 * D + 9 * k2 * D ^ 2)) / (2 * D) = k1 := by
  field_simp
  ring

end DriveLevelCapacitanceCoefficientsFromThree
